import Mathlib

/-!
# Resistive heater at constant current

A heater of uniform temperature carries a constant current I. It is warmer than its fixed surroundings by θ, its resistance is R₀(1 + αθ) with α > 0, and it loses heat at the rate θ/Rth. Its heat capacity C is constant. With the scaled temperature rise u = αθ and the time constant τ = RthC, the energy balance is τ du/dt = x(1 + u) − u, where x = αRthR₀I². For x < 1 the steady state is u = x/(1 − x). The factor by which x is multiplied when the operating conditions change is g. For the course of the temperature in time, w = t/τ is the time since switch-on at ambient temperature in units of τ, and q denotes the same combination αRthR₀I² as x.
-/

open Real

namespace ResistiveHeaterAtConstantCurrent

/-- The right-hand side of the energy balance, x(1 + u) − u, has the derivative −(1 − x) with respect to the scaled temperature rise u. -/
theorem deriv_heating_minus_loss_at_constant_current (u x : ℝ) (hu : 0 < u) (hx : 0 < x) :
    deriv (fun u ↦ x * (1 + u) - u) u = -(1 - x) := by
  have hder : HasDerivAt (fun u ↦ x * (1 + u) - u) _ u :=
    (((hasDerivAt_id' _).const_add 1).const_mul x).fun_sub (hasDerivAt_id' _)
  rw [hder.deriv]
  ring

/-- When x is multiplied by g, the steady-state expression x/(1 − x) for the scaled temperature rise is multiplied by g(1 − x)/(1 − gx). -/
theorem steady_temperature_rise_ratio (x g : ℝ) (hx : 0 < x) (hg : 0 < g) (hne : x / (1 - x) ≠ 0) (hne1 : 1 - g * x ≠ 0)
    (hne2 : 1 - x ≠ 0) :
    g * x / (1 - g * x) / (x / (1 - x)) = g * (1 - x) / (1 - g * x) := by
  field_simp

/-- For q ≠ 1, the scaled temperature rise u = q/(q − 1) · (exp((q − 1)w) − 1) satisfies the energy balance du/dw = q(1 + u) − u. -/
theorem exponential_temperature_course_satisfies_energy_balance (w q : ℝ) (hw : 0 < w) (hq : 0 < q) (hne : q - 1 ≠ 0) :
    deriv (fun w ↦ q / (q - 1) * (exp ((q - 1) * w) - 1)) w = q * (1 + q / (q - 1) * (exp ((q - 1) * w) - 1)) - q / (q - 1) * (exp ((q - 1) * w) - 1) := by
  have hder : HasDerivAt (fun w ↦ q / (q - 1) * (exp ((q - 1) * w) - 1)) _ w :=
    (((hasDerivAt_id' _).const_mul (q - 1)).exp.sub_const 1).const_mul (q / (q - 1))
  rw [hder.deriv]
  field_simp
  ring

end ResistiveHeaterAtConstantCurrent
